import Mathlib

/-!
# Mixing and Elastic Energy of Silicon–Germanium Solid Solutions

Silicon and germanium form a solid solution in which the atoms are placed at random on the sites of the crystal.

In the bond model, y is the atomic fraction of germanium and z the number of nearest neighbours of a site. The energies of a Ge–Ge, a Si–Si and a Ge–Si bond are eG, eS and eX. There are z/2 bonds per site, and the three kinds of bond have the fractions y², (1 − y)² and 2y(1 − y).

For a coherent film on silicon, nG and nS are the moles of germanium and silicon in the film, and x = nG/(nG + nS). Per mole of atoms, the excess Gibbs energy of mixing is w·x(1 − x) and the elastic energy is B·x².

All variables of the theorems are assumed positive.
-/

open Real

namespace MixingAndElasticEnergyOfSilicon

/-- The bond energy per site of the random solid solution is the energy of the unmixed crystals, z/2·(y·eG + (1 − y)·eS), plus the mixing energy y(1 − y)·z·(eX − (eG + eS)/2). -/
theorem bond_energy_eq_unmixed_add_mixing (y z eG eS eX : ℝ) (hy : 0 < y) (hz : 0 < z) (heG : 0 < eG) (heS : 0 < eS) (heX : 0 < eX) :
    z / 2 * (y ^ 2 * eG + (1 - y) ^ 2 * eS + 2 * y * (1 - y) * eX) = z / 2 * (y * eG + (1 - y) * eS) + y * (1 - y) * z * (eX - (eG + eS) / 2) := by
  ring

/-- For the sum of the excess Gibbs energy of mixing and the elastic energy of the whole film, the derivative with respect to nS minus the derivative with respect to nG is −w(1 − 2x) − 2Bx. This is the rate at which the sum changes, per mole exchanged, as silicon replaces germanium. -/
theorem excess_and_elastic_energy_change_on_exchange (nG nS w B : ℝ) (hnG : 0 < nG) (hnS : 0 < nS) (hw : 0 < w) (hB : 0 < B) :
    deriv (fun nS ↦ w * nG * nS / (nG + nS) + B * nG ^ 2 / (nG + nS)) nS - deriv (fun nG ↦ w * nG * nS / (nG + nS) + B * nG ^ 2 / (nG + nS)) nG = (-w) * (1 - 2 * nG / (nG + nS)) - 2 * B * nG / (nG + nS) := by
  have hder1 : HasDerivAt (fun nS ↦ w * nG * nS / (nG + nS) + B * nG ^ 2 / (nG + nS)) _ nS :=
    (((hasDerivAt_id' _).const_mul (w * nG)).fun_div ((hasDerivAt_id' _).const_add nG) (by positivity)).fun_add ((hasDerivAt_const _ (B * nG ^ 2)).fun_div ((hasDerivAt_id' _).const_add nG) (by positivity))
  have hder2 : HasDerivAt (fun nG ↦ w * nG * nS / (nG + nS) + B * nG ^ 2 / (nG + nS)) _ nG :=
    ((((hasDerivAt_id' _).const_mul w).mul_const nS).fun_div ((hasDerivAt_id' _).add_const nS) (by positivity)).fun_add ((((hasDerivAt_id' _).fun_pow 2).const_mul B).fun_div ((hasDerivAt_id' _).add_const nS) (by positivity))
  rw [hder1.deriv, hder2.deriv]
  field_simp
  ring

end MixingAndElasticEnergyOfSilicon
